import Mathlib

/-!
# Floating sheath drops and the self-bias of a symmetric capacitive reactor

A symmetric capacitive plasma reactor is driven through a blocking capacitor by a periodic voltage V. The powered electrode sits at V + η, where η is the self-bias. Voltages across plasma bulk and wafer are neglected, both sheaths have the same uniform, static ion density, and their total charge is constant. Each sheath drop is then proportional to its charge squared. Writing the drops as x² (powered) and y² (grounded), the sum Sq = x + y is constant and V + η = y² − x².

The floating drops f_p (powered) and f_g (grounded) are the smallest values of x² and y², reached at the drive's maximum V_max and minimum V_min respectively. In the theorems, xa = √f_p and ya = √f_g, so the opposite sheath's drop is (Sq − xa)² at V_max and (Sq − ya)² at V_min. The theorems are algebraic identities for these drops.
-/

open Real

namespace FloatingSheathDropsAndTheSelf

/-- At the drive maximum, the grounded sheath drop minus the powered sheath drop, which is V_max + η in the model, equals Sq·(Sq − 2·xa). -/
theorem sheath_drop_difference_at_drive_maximum (Sq xa : ℝ) (hSq : 0 < Sq) (hxa : 0 < xa) :
    (Sq - xa) ^ 2 - xa ^ 2 = Sq * (Sq - 2 * xa) := by
  ring

/-- At the drive minimum, the grounded sheath drop minus the powered sheath drop, which is V_min + η in the model, equals Sq·(2·ya − Sq). -/
theorem sheath_drop_difference_at_drive_minimum (Sq ya : ℝ) (hSq : 0 < Sq) (hya : 0 < ya) :
    ya ^ 2 - (Sq - ya) ^ 2 = Sq * (2 * ya - Sq) := by
  ring

/-- The mean of the grounded-minus-powered drop differences at the two drive extrema equals Sq·(ya − xa). In the model this mean is η + (V_max + V_min)/2, the correction to the self-bias due to the floating drops. -/
theorem self_bias_correction_from_floating_drops (Sq xa ya : ℝ) (hSq : 0 < Sq) (hxa : 0 < xa) (hya : 0 < ya) :
    ((Sq - xa) ^ 2 - xa ^ 2 + (ya ^ 2 - (Sq - ya) ^ 2)) / 2 = Sq * (ya - xa) := by
  ring

/-- Half the change in the grounded-minus-powered drop difference from the drive minimum to the drive maximum, which is (V_max − V_min)/2 in the model, equals Sq² − Sq·(xa + ya). -/
theorem half_voltage_swing_from_floating_drops (Sq xa ya : ℝ) (hSq : 0 < Sq) (hxa : 0 < xa) (hya : 0 < ya) :
    ((Sq - xa) ^ 2 - xa ^ 2 - (ya ^ 2 - (Sq - ya) ^ 2)) / 2 = Sq ^ 2 - Sq * (xa + ya) := by
  ring

end FloatingSheathDropsAndTheSelf
